import Mathlib

/-!
# Error bound of a forward difference for an exponential diode current

A diode carries the current I₀ exp(V/V_T) at forward bias V, with fixed I₀ > 0 and thermal voltage V_T. Its derivative with respect to V is approximated by a forward difference with voltage step h > 0. Each of the two computed currents has a relative error of magnitude at most g; the step, the subtraction and the division are taken as exact.

In the theorems, x = h/V_T is the step in units of the thermal voltage. The largest magnitude of the relative error of the difference quotient that these current errors allow is (exp x − 1 − x + g (exp x + 1))/x. Its part with g comes from rounding, the rest from truncation.
-/

open Real

namespace ErrorBoundOfAForwardDifference

/-- The derivative of the relative error bound with respect to the scaled step x, multiplied by x², equals (1 + g)(x − 1) exp x + 1 − g. -/
theorem sq_mul_deriv_error_bound (x g : ℝ) (hx : 0 < x) (hg : 0 < g) :
    x ^ 2 * deriv (fun x ↦ (exp x - 1 - x + g * (exp x + 1)) / x) x = (1 + g) * (x - 1) * exp x + 1 - g := by
  have hder : HasDerivAt (fun x ↦ (exp x - 1 - x + g * (exp x + 1)) / x) _ x :=
    ((((hasDerivAt_id' _).exp.sub_const 1).fun_sub (hasDerivAt_id' _)).fun_add (((hasDerivAt_id' _).exp.add_const 1).const_mul g)).fun_div (hasDerivAt_id' _) (by positivity)
  rw [hder.deriv]
  field_simp
  ring

/-- The expression (1 + g)(x − 1) exp x + 1 − g, which is x² times the slope of the error bound, has the derivative (1 + g) x exp x with respect to the scaled step x. -/
theorem deriv_of_sq_mul_deriv_error_bound (x g : ℝ) (hx : 0 < x) (hg : 0 < g) :
    deriv (fun x ↦ (1 + g) * (x - 1) * exp x + 1 - g) x = (1 + g) * x * exp x := by
  have hder : HasDerivAt (fun x ↦ (1 + g) * (x - 1) * exp x + 1 - g) _ x :=
    (((((hasDerivAt_id' _).sub_const 1).const_mul (1 + g)).fun_mul (hasDerivAt_id' _).exp).add_const 1).sub_const g
  rw [hder.deriv]
  ring

end ErrorBoundOfAForwardDifference
